import Mathlib

/-!
# Cubic distortion of a ballasted bipolar transistor cell

A cell of identical ballasted transistor fingers has total collector current I_C ∝ exp(V_BE/Vs), where V_BE is the junction voltage and Vs = n·k_B·Θ/q (ideality factor n, constant temperature Θ, elementary charge q). The ballast gives feedback V_in = V_BE + f·I_C, with input voltage V_in and constant resistance f. Iq is the quiescent value of I_C, and t = f·Iq/Vs is the loop gain.

Expanding I_C in the change of V_BE gives quadratic and cubic coefficients a₂ = Iq/(2Vs²) and a₃ = Iq/(6Vs³). The closed-loop cubic coefficient, in the change x of V_in, is taken as b₃ = (a₃(1+t) − 2f·a₂²)/(1+t)⁵.

The normalized current z = f·I_C/Vs and input u = x/Vs obey u = log(z/t) + z − t. Each deriv is with respect to z; derivatives with respect to u use d/du = (dz/du)·d/dz.
-/

open Real

namespace CubicDistortionOfABallastedBipolar

/-- For positive t, Iq and Vs, inserting a₂ = Iq/(2Vs²), a₃ = Iq/(6Vs³) and f = t·Vs/Iq into the closed-loop cubic coefficient gives b₃ = Iq/(6Vs³) · (1 − 2t)/(1 + t)⁵. -/
theorem closed_loop_cubic_coefficient_of_exponential_law (t Iq Vs : ℝ) (ht : 0 < t) (hIq : 0 < Iq) (hVs : 0 < Vs) :
    (Iq / (6 * Vs ^ 3) * (1 + t) - 2 * (t * Vs / Iq) * (Iq / (2 * Vs ^ 2)) ^ 2) / (1 + t) ^ 5 = Iq / (6 * Vs ^ 3) * (1 - 2 * t) / (1 + t) ^ 5 := by
  field_simp
  ring

/-- For positive z and t, the reciprocal of the slope du/dz of the normalized input u = log(z/t) + z − t, assumed nonzero, is z/(1 + z). This is the expression for dz/du. -/
theorem reciprocal_slope_of_normalized_input (z t : ℝ) (hz : 0 < z) (ht : 0 < t) (hne : deriv (fun z ↦ log (z / t) + z - t) z ≠ 0) :
    1 / deriv (fun z ↦ log (z / t) + z - t) z = z / (1 + z) := by
  have hder : HasDerivAt (fun z ↦ log (z / t) + z - t) _ z :=
    ((((hasDerivAt_id' _).div_const t).log (by positivity)).fun_add (hasDerivAt_id' _)).sub_const t
  rw [hder.deriv]
  field_simp

/-- For z > 0, applying (z/(1 + z))·d/dz to z/(1 + z) gives z/(1 + z)³, the chain-rule expression for the second derivative d²z/du² of the normalized current. -/
theorem chain_rule_second_derivative_of_normalized_current (z : ℝ) (hz : 0 < z) :
    z / (1 + z) * deriv (fun z ↦ z / (1 + z)) z = z / (1 + z) ^ 3 := by
  have hder : HasDerivAt (fun z ↦ z / (1 + z)) _ z :=
    (hasDerivAt_id' _).fun_div ((hasDerivAt_id' _).const_add 1) (by positivity)
  rw [hder.deriv]
  field_simp
  ring

/-- For z > 0, applying (z/(1 + z))·d/dz to z/(1 + z)³ gives z(1 − 2z)/(1 + z)⁵, the chain-rule expression for the third derivative d³z/du³ of the normalized current. -/
theorem chain_rule_third_derivative_of_normalized_current (z : ℝ) (hz : 0 < z) :
    z / (1 + z) * deriv (fun z ↦ z / (1 + z) ^ 3) z = z * (1 - 2 * z) / (1 + z) ^ 5 := by
  have hder : HasDerivAt (fun z ↦ z / (1 + z) ^ 3) _ z :=
    (hasDerivAt_id' _).fun_div (((hasDerivAt_id' _).const_add 1).fun_pow 3) (by positivity)
  rw [hder.deriv]
  field_simp
  ring

end CubicDistortionOfABallastedBipolar
